import Mathlib

/-!
# Corner between two regrowth fronts in amorphous germanium

An amorphous germanium region recrystallises from its side and from its bottom. In the cross-section, x points into the region from the side and y points up from the bottom. The flat side front moves along +x at constant speed a, the flat bottom front along +y at constant speed b, and the two meet at a sharp corner.

In the tilted axes ξ = (x − y)/√2 and η = (x + y)/√2 this corner is a kink in the front. Its velocity components are kinkspeed = dξ/dt and kinkrise = dη/dt, with the values (a − b)/√2 and (a + b)/√2 taken as premises. The angle u gives the direction of a front normal, measured from +x towards +y.
-/

open Real

namespace CornerBetweenTwoRegrowthFrontsIn

/-- The x component of the corner's velocity, obtained from its components along the tilted axes, equals the speed of the side front. -/
theorem corner_velocity_x_eq_side_front_speed (a b kinkrise kinkspeed : ℝ) (ha : 0 < a) (hb : 0 < b)
    (ekinkrise : kinkrise = (a + b) / √2) (ekinkspeed : kinkspeed = (a - b) / √2) :
    (kinkrise + kinkspeed) / √2 = a := by
  subst ekinkspeed ekinkrise
  field_simp
  rw [Real.sq_sqrt (by positivity)]
  ring

/-- The y component of the corner's velocity, obtained from its components along the tilted axes, equals the speed of the bottom front. -/
theorem corner_velocity_y_eq_bottom_front_speed (a b kinkrise kinkspeed : ℝ) (ha : 0 < a) (hb : 0 < b)
    (ekinkrise : kinkrise = (a + b) / √2) (ekinkspeed : kinkspeed = (a - b) / √2) :
    (kinkrise - kinkspeed) / √2 = b := by
  subst ekinkspeed ekinkrise
  field_simp
  rw [Real.sq_sqrt (by positivity)]
  ring

/-- The square of the corner velocity (a, b) projected on the normal at angle u, minus the square of the front speed √(a² cos² u + b² sin² u), equals 2ab sin u cos u. -/
theorem corner_projection_sq_sub_elliptic_speed_sq (a b u : ℝ) (ha : 0 < a) (hb : 0 < b) (hu : 0 < u) :
    (a * cos u + b * sin u) ^ 2 - (a ^ 2 * (cos u) ^ 2 + b ^ 2 * (sin u) ^ 2) = 2 * a * b * sin u * cos u := by
  ring

end CornerBetweenTwoRegrowthFrontsIn
